import Mathlib

/-!
# Charge and energy factors of an abrupt-junction output capacitance

The output capacitance of a power MOSFET in the off state is modelled as a one-sided abrupt junction with uniform doping, in the depletion approximation and without leakage. The drain-source voltage V > 0 reverse-biases the junction, and r is the ratio of the built-in voltage to V. With C(V) the differential capacitance at V, the charge that enters the drain while the voltage rises from 0 to V is 2·C(V)·V times the charge factor 1 + r − √(r(1 + r)). The work delivered in the same process is (2/3)·C(V)·V² times the energy factor (1 + r)(1 − 2r) + 2r√r·√(1 + r). The derivative of the energy factor with respect to r is −(1 + 4r) + √r·(3 + 4r)/√(1 + r).
-/

open Real

namespace ChargeAndEnergyFactorsOfAn

/-- For r > 0, the derivative of the charge factor 1 + r − √(r(1 + r)) with respect to r is 1 − (1 + 2r)/(2√(r(1 + r))). -/
theorem deriv_charge_factor (r : ℝ) (hr : 0 < r) :
    deriv (fun r ↦ 1 + r - √(r * (1 + r))) r = 1 - (1 + 2 * r) / (2 * √(r * (1 + r))) := by
  have hder : HasDerivAt (fun r ↦ 1 + r - √(r * (1 + r))) _ r :=
    ((hasDerivAt_id' _).const_add 1).fun_sub (((hasDerivAt_id' _).fun_mul ((hasDerivAt_id' _).const_add 1)).sqrt (by positivity))
  rw [hder.deriv]
  ring

/-- In the fraction (1 + 2r)/(2√(r(1 + r))) from the derivative of the charge factor, the square of the numerator exceeds the square of the denominator by exactly 1. -/
theorem charge_slope_sq_difference_eq_one (r : ℝ) (hr : 0 < r) :
    (1 + 2 * r) ^ 2 - 4 * r * (1 + r) = 1 := by
  ring

/-- When the derivative of the energy factor is multiplied by √(1 + r), its two terms have the magnitudes (1 + 4r)√(1 + r) and (3 + 4r)√r. The square of the first exceeds the square of the second by exactly 1. -/
theorem energy_slope_sq_difference_eq_one (r : ℝ) (hr : 0 < r) :
    (1 + 4 * r) ^ 2 * (1 + r) - r * (3 + 4 * r) ^ 2 = 1 := by
  ring

end ChargeAndEnergyFactorsOfAn
